import Mathlib

/-!
# Load-line current of a transistor with a magnetic tunnel junction at its source

An n-channel transistor is in series with a magnetic tunnel junction that connects its source to ground. The junction stays in one magnetic state and is ohmic, with constant resistance r. In the steady state no current enters the gate or body, so both elements carry the same current. The threshold voltage is constant, and the transistor is saturated and obeys the square law: the current is k/2 times the square of the overdrive (gate-source voltage minus threshold voltage), with gain factor k. The symbol v is the overdrive that the transistor would have with its source at ground, that is, the gate voltage measured from ground minus the threshold voltage. The abbreviation s stands for √(1 + 2krv), and cur is the load-line current (1 + krv − s)/(kr²).
-/

open Real

namespace LoadLineCurrentOfATransistor

/-- At the load-line current, the overdrive left after subtracting the junction voltage, v − cur·r, equals (s − 1)/(kr). -/
theorem overdrive_at_load_line_current (k r v s cur : ℝ) (hk : 0 < k) (hr : 0 < r) (hv : 0 < v) (es : s = √(1 + 2 * k * r * v))
    (ecur : cur = (1 + k * r * v - s) / (k * r ^ 2)) :
    v - cur * r = (s - 1) / (k * r) := by
  subst ecur es
  field_simp
  ring

/-- The derivative of the load-line current with respect to the grounded-source overdrive v, at fixed gain factor and junction resistance, is (s − 1)/(sr). -/
theorem deriv_load_line_current_wrt_grounded_source_overdrive (k r v s : ℝ) (hk : 0 < k) (hr : 0 < r) (hv : 0 < v) (es : s = √(1 + 2 * k * r * v)) :
    deriv (fun v ↦ (1 + k * r * v - √(1 + 2 * k * r * v)) / (k * r ^ 2)) v = (s - 1) / (s * r) := by
  subst es
  have hder : HasDerivAt (fun v ↦ (1 + k * r * v - √(1 + 2 * k * r * v)) / (k * r ^ 2)) _ v :=
    ((((hasDerivAt_id' _).const_mul (k * r)).const_add 1).fun_sub ((((hasDerivAt_id' _).const_mul (2 * k * r)).const_add 1).sqrt (by positivity))).div_const (k * r ^ 2)
  rw [hder.deriv]
  field_simp

end LoadLineCurrentOfATransistor
